import Mathlib

/-!
# Electrostatic closing of a plate gap in oil

A constant voltage V1 pulls a rigid plate of area A1 through oil of permittivity e1 towards a parallel fixed electrode. Fringing fields and the plate's inertia are neglected. The gap h starts at g1, and t1 is the time since the start. The damping coefficient is b1·(g1/h)³, so b1 is its value at the starting gap. The first theorem has no spring. In the second, a linear spring, relaxed at the starting gap, opposes the closing, and x is the gap divided by the starting gap. The voltage is there at the pull-in threshold, where the ratio of spring force to electrostatic force is (27/4)·x²·(1 − x).
-/

open Real

namespace ElectrostaticClosingOfAPlateGap

/-- The gap h = g1·exp(−t1/τ) with τ = 2·b1·g1³/(e1·A1·V1²) satisfies the balance of damping and electrostatic attraction, b1·(g1/h)³·dh/dt1 = −e1·A1·V1²/(2·h²). -/
theorem exponential_gap_satisfies_force_balance (t1 g1 b1 e1 A1 V1 : ℝ) (ht1 : 0 < t1) (hg1 : 0 < g1) (hb1 : 0 < b1) (he1 : 0 < e1)
    (hA1 : 0 < A1) (hV1 : 0 < V1) :
    b1 * g1 ^ 3 / (g1 * exp ((-t1) * e1 * A1 * V1 ^ 2 / (2 * b1 * g1 ^ 3))) ^ 3 * deriv (fun t1 ↦ g1 * exp ((-t1) * e1 * A1 * V1 ^ 2 / (2 * b1 * g1 ^ 3))) t1 = (-e1) * A1 * V1 ^ 2 / (2 * (g1 * exp ((-t1) * e1 * A1 * V1 ^ 2 / (2 * b1 * g1 ^ 3))) ^ 2) := by
  have hder : HasDerivAt (fun t1 ↦ g1 * exp ((-t1) * e1 * A1 * V1 ^ 2 / (2 * b1 * g1 ^ 3))) _ t1 :=
    (((((hasDerivAt_id' _).fun_neg.mul_const e1).mul_const A1).mul_const (V1 ^ 2)).div_const (2 * b1 * g1 ^ 3)).exp.const_mul g1
  rw [hder.deriv]
  field_simp

/-- At the pull-in threshold, the ratio of net closing force to electrostatic force, 1 − (27/4)·x²·(1 − x), equals (27/4)·(x − 2/3)²·(x + 1/3). -/
theorem net_force_ratio_factors_at_pull_in (x : ℝ) (hx : 0 < x) :
    1 - 27 / 4 * x ^ 2 * (1 - x) = 27 / 4 * (x - 2 / 3) ^ 2 * (x + 1 / 3) := by
  ring

end ElectrostaticClosingOfAPlateGap
